import Mathlib

/-!
# Thermal cycling of a plastic film under unequal in-plane expansion mismatch

An isotropic, elastic–perfectly plastic von Mises film in plane stress is cycled through a temperature range ΔT on a substrate with principal expansion coefficients αx ≤ αy. Δα is the film's coefficient minus their mean.

ss and tt are the mean and half difference of the principal stresses; e1 and g1 are those of the in-plane plastic strain increments. Plastic flow conserves volume. Ks and Gv are the bulk and shear moduli, M = 18·Ks·Gv/(3·Ks+4·Gv) the biaxial modulus, Y the yield stress, and k = 6·Gv/M.

The anisotropy is aa = (αy−αx)/(2√3·Δα), the excess load is ww = M·Δα·ΔT/Y−2, and x is M/Y times the mean in-plane strain since the onset of yield. thl is the polar angle of the stress point (ss, √3·tt) during plastic flow in steady-cycle cooling, to first order in aa.
-/

open Real

namespace ThermalCyclingOfAPlasticFilm

/-- For the principal stresses σx = ss + tt and σy = ss − tt, the von Mises expression σx² − σx·σy + σy² equals ss² + 3·tt². -/
theorem von_mises_form_in_mean_and_half_difference (ss tt : ℝ) :
    (ss + tt) ^ 2 - (ss + tt) * (ss - tt) + (ss - tt) ^ 2 = ss ^ 2 + 3 * tt ^ 2 := by
  ring

/-- For plastic strain increments e1 + g1 and e1 − g1 in the plane and −2·e1 through the thickness, the squared equivalent increment, two thirds of the sum of their squares, equals 4·(e1² + g1²/3). -/
theorem equivalent_plastic_strain_increment_squared (e1 g1 : ℝ) :
    2 * ((e1 + g1) ^ 2 + (e1 - g1) ^ 2 + (2 * e1) ^ 2) / 3 = 4 * (e1 ^ 2 + g1 ^ 2 / 3) := by
  ring

/-- For positive bulk and shear moduli, the ratio 6·Gv/M, with M the biaxial modulus, equals 1 + 4·Gv/(3·Ks). -/
theorem stiffness_ratio_in_bulk_and_shear_moduli (Ks Gv : ℝ) (hKs : 0 < Ks) (hGv : 0 < Gv) :
    6 * Gv / (18 * Ks * Gv / (3 * Ks + 4 * Gv)) = 1 + 4 * Gv / (3 * Ks) := by
  field_simp
  ring

/-- For positive k, aa, ww and x, the stress angle thl = aa + 2·(k − 1)·aa·exp(−k·x)/(1 + exp(−k·ww)) satisfies the linearized flow equation d(thl)/dx = k·(aa − thl). -/
theorem stress_angle_satisfies_linearized_flow_equation (k aa ww x thl : ℝ) (hk : 0 < k) (haa : 0 < aa) (hww : 0 < ww) (hx : 0 < x)
    (ethl : thl = aa + 2 * (k - 1) * aa * exp ((-k) * x) / (1 + exp ((-k) * ww))) :
    deriv (fun x ↦ aa + 2 * (k - 1) * aa * exp ((-k) * x) / (1 + exp ((-k) * ww))) x = k * (aa - thl) := by
  subst ethl
  have hder : HasDerivAt (fun x ↦ aa + 2 * (k - 1) * aa * exp ((-k) * x) / (1 + exp ((-k) * ww))) _ x :=
    ((((hasDerivAt_id' _).const_mul (-k)).exp.const_mul (2 * (k - 1) * aa)).div_const (1 + exp ((-k) * ww))).const_add aa
  rw [hder.deriv]
  ring

/-- For k > 0, the expression k² + (k − 1)²·[τ² − (2 + 1/k)·τ] takes the value k + 1 − 1/k at τ = 1. With τ = tanh(k·ww/2), this expression is B − ww/2, where B is the coefficient of aa² in the equivalent plastic strain per half cycle scaled by M/(2Y). -/
theorem plastic_strain_correction_at_tau_one (k : ℝ) (hk : 0 < k) :
    k ^ 2 + (k - 1) ^ 2 * (1 - (2 + 1 / k)) = k + 1 - 1 / k := by
  field_simp
  ring

end ThermalCyclingOfAPlasticFilm
